import Mathlib

/-!
# Deep-level emission and occupancy: Arrhenius slope and relaxation

A deep level in a semiconductor exchanges electrons with the conduction band alone. For its emission rate divided by T², b is 1/kT, with k Boltzmann's constant and T the temperature. The capture cross section is thermally activated with barrier es. The level's depth below the band edge shifts linearly with temperature and equals d − a/b, so d is the depth extrapolated to T = 0 and a is the decrease of the depth per increase of kT. For the occupancy, the temperature and the density of conduction electrons are held constant. An empty centre captures an electron at the rate k1, and a filled centre emits one at the rate k2. The filled fraction is f0 at time zero and occ at time t.
-/

open Real

namespace DeepLevelEmissionAndOccupancyArrhenius

/-- The logarithm of the product of the capture activation factor and the Boltzmann factor of the level's depth has the slope −(d + es) against 1/kT. The linear shift of the depth with temperature does not change this slope. -/
theorem arrhenius_slope_eq_neg_depth_add_barrier (d b es a : ℝ) (hd : 0 < d) (hb : 0 < b) (hes : 0 < es) (ha : 0 < a) :
    deriv (fun b ↦ log (exp ((-es) * b) * exp ((-b) * (d - a / b)))) b = -(d + es) := by
  have hder : HasDerivAt (fun b ↦ log (exp ((-es) * b) * exp ((-b) * (d - a / b)))) _ b :=
    (((hasDerivAt_id' _).const_mul (-es)).exp.fun_mul ((hasDerivAt_id' _).fun_neg.fun_mul (((hasDerivAt_const _ a).fun_div (hasDerivAt_id' _) (by positivity)).const_sub d)).exp).log (by positivity)
  rw [hder.deriv]
  field_simp
  ring

/-- The filled fraction that relaxes exponentially towards k1/(k1 + k2) with the rate k1 + k2 satisfies the rate equation: its time derivative is capture by empty centres minus emission from filled ones. -/
theorem occupancy_satisfies_capture_emission_equation (k1 k2 f0 t occ : ℝ) (hk1 : 0 < k1) (hk2 : 0 < k2) (hf0 : 0 < f0) (ht : 0 < t)
    (eocc : occ = k1 / (k1 + k2) + (f0 - k1 / (k1 + k2)) * exp ((-(k1 + k2)) * t)) :
    deriv (fun t ↦ k1 / (k1 + k2) + (f0 - k1 / (k1 + k2)) * exp ((-(k1 + k2)) * t)) t = k1 * (1 - occ) - k2 * occ := by
  subst eocc
  have hder : HasDerivAt (fun t ↦ k1 / (k1 + k2) + (f0 - k1 / (k1 + k2)) * exp ((-(k1 + k2)) * t)) _ t :=
    (((hasDerivAt_id' _).const_mul (-(k1 + k2))).exp.const_mul (f0 - k1 / (k1 + k2))).const_add (k1 / (k1 + k2))
  rw [hder.deriv]
  field_simp
  ring

/-- At time zero, the exponential relaxation formula gives the initial filled fraction f0. -/
theorem occupancy_at_time_zero (k1 k2 f0 : ℝ) (hk1 : 0 < k1) (hk2 : 0 < k2) (hf0 : 0 < f0) :
    k1 / (k1 + k2) + (f0 - k1 / (k1 + k2)) * exp ((-(k1 + k2)) * 0) = f0 := by
  norm_num

end DeepLevelEmissionAndOccupancyArrhenius
